import Mathlib

/-!
# Shrinkage of a Resist Film Clamped to a Wafer

A uniform, isotropic, linearly elastic resist film shrinks on deprotection while bonded to a rigid wafer. The bond prevents any lateral strain, and the top surface is free of load. Strains are kept to first order and are positive for extension.

s0 is the free linear shrinkage: cut loose, the film would have strain −s0 along each axis. v is Poisson's ratio and Y is Young's modulus, both constant during deprotection.

In the bonded film the elastic strain is s0 along each lateral direction and −2·v·s0/(1 − v) along the film normal. The fractional thickness loss is s0·(1 + v)/(1 − v). The Lamé constants are Y·v/((1 + v)·(1 − 2·v)) and Y/(2·(1 + v)).
-/

open Real

namespace ShrinkageOfAResistFilmClamped

/-- The derivative of the fractional thickness loss s0·(1 + v)/(1 − v) with respect to Poisson's ratio v, at fixed free shrinkage s0, is 2·s0/(1 − v)². -/
theorem deriv_thickness_loss_wrt_poisson_ratio (s0 v : ℝ) (hs0 : 0 < s0) (hv : 0 < v) (hne : 1 - v ≠ 0) (hne1 : (1 - v) ^ 2 ≠ 0) :
    deriv (fun v ↦ s0 * (1 + v) / (1 - v)) v = 2 * s0 / (1 - v) ^ 2 := by
  have hder : HasDerivAt (fun v ↦ s0 * (1 + v) / (1 - v)) _ v :=
    (((hasDerivAt_id' _).const_add 1).const_mul s0).fun_div ((hasDerivAt_id' _).const_sub 1) hne
  rw [hder.deriv]
  ring

/-- For the elastic strains of the bonded film, the elastic energy per unit volume, written with the Lamé constants, equals Y·s0²/(1 − v). -/
theorem elastic_energy_density_of_clamped_film (Y s0 v : ℝ) (hY : 0 < Y) (hs0 : 0 < s0) (hv : 0 < v) (hne : (1 + v) * (1 - 2 * v) ≠ 0)
    (hne1 : 1 - v ≠ 0) :
    Y * v / ((1 + v) * (1 - 2 * v)) / 2 * (2 * s0 + (-2) * v * s0 / (1 - v)) ^ 2 + Y / (2 * (1 + v)) * (2 * s0 ^ 2 + ((-2) * v * s0 / (1 - v)) ^ 2) = Y * s0 ^ 2 / (1 - v) := by
  grind

/-- The first-order fractional volume loss of the free film, 3·s0, minus the fractional thickness loss of the bonded film equals the sum of the bonded film's three elastic strains. -/
theorem free_volume_loss_sub_thickness_loss_eq_elastic_dilatation (s0 v : ℝ) (hs0 : 0 < s0) (hv : 0 < v) (hne : 1 - v ≠ 0) :
    3 * s0 - s0 * (1 + v) / (1 - v) = 2 * s0 - 2 * v * s0 / (1 - v) := by
  field_simp
  ring

/-- The elastic dilatation of the bonded film, the sum of its three elastic strains, equals 2·s0·(1 − 2·v)/(1 − v). -/
theorem elastic_dilatation_closed_form (s0 v : ℝ) (hs0 : 0 < s0) (hv : 0 < v) (hne : 1 - v ≠ 0) :
    2 * s0 - 2 * v * s0 / (1 - v) = 2 * s0 * (1 - 2 * v) / (1 - v) := by
  field_simp
  ring

end ShrinkageOfAResistFilmClamped
